import Mathlib

/-!
# Thermal expansion and Young's modulus in the frequency of a cantilever

A slender, homogeneous, stress-free Euler–Bernoulli cantilever of length L, thickness h, density ρ and Young's modulus E has flexural frequencies equal to (h/L²)·√(E/(12ρ)) times a temperature-independent mode factor. L0, h0, r0 and E0 are the length, thickness, density and modulus at a reference temperature, and t is the temperature change from it. All lengths scale by 1 + al·t, where al is the linear expansion coefficient. Mass is conserved, so ρ = r0/(1 + al·t)³. The modulus, defined at the current dimensions, is E0·(1 + te·t), where te is its temperature coefficient.

For a cubic crystal under uniaxial stress along [100], ca and cb are the elastic constants C₁₁ and C₁₂, and Young's modulus is taken as ey = (ca − cb)(ca + 2·cb)/(ca + cb). The weight of an elastic constant C is the logarithmic derivative (C/ey)·∂ey/∂C.
-/

open Real

namespace ThermalExpansionAndYoungSModulus

/-- For positive te and al, the logarithmic temperature derivative of the flexural frequency at the reference temperature is (te + al)/2, half the sum of the modulus coefficient and the linear expansion coefficient. -/
theorem frequency_temperature_coefficient_eq_half_sum (L0 h0 E0 r0 te al : ℝ) (hL0 : 0 < L0) (hh0 : 0 < h0) (hE0 : 0 < E0) (hr0 : 0 < r0)
    (hte : 0 < te) (hal : 0 < al)
    (hne : h0 * (1 + al * 0) / (L0 * (1 + al * 0)) ^ 2 * √(E0 * (1 + te * 0) / (12 * r0 / (1 + al * 0) ^ 3)) ≠ 0)
    (hne1 : (L0 * (1 + al * 0)) ^ 2 ≠ 0) (hne2 : 12 * r0 / (1 + al * 0) ^ 3 ≠ 0)
    (hne3 : (1 + al * 0) ^ 3 ≠ 0) :
    deriv (fun t ↦ h0 * (1 + al * t) / (L0 * (1 + al * t)) ^ 2 * √(E0 * (1 + te * t) / (12 * r0 / (1 + al * t) ^ 3))) 0 / (h0 * (1 + al * 0) / (L0 * (1 + al * 0)) ^ 2 * √(E0 * (1 + te * 0) / (12 * r0 / (1 + al * 0) ^ 3))) = (te + al) / 2 := by
  have hder : HasDerivAt (fun t ↦ h0 * (1 + al * t) / (L0 * (1 + al * t)) ^ 2 * √(E0 * (1 + te * t) / (12 * r0 / (1 + al * t) ^ 3))) _ 0 :=
    (((((hasDerivAt_id' _).const_mul al).const_add 1).const_mul h0).fun_div (((((hasDerivAt_id' _).const_mul al).const_add 1).const_mul L0).fun_pow 2) (by positivity)).fun_mul ((((((hasDerivAt_id' _).const_mul te).const_add 1).const_mul E0).fun_div ((hasDerivAt_const _ (12 * r0)).fun_div ((((hasDerivAt_id' _).const_mul al).const_add 1).fun_pow 3) (by positivity)) (by positivity)).sqrt (by positivity))
  rw [hder.deriv]
  grind

/-- For positive C₁₁ and C₁₂ and a nonzero modulus, the weight of C₁₂ in Young's modulus along [100] is −2C₁₂²(2C₁₁ + C₁₂)/((C₁₁ + C₁₂)(C₁₁ − C₁₂)(C₁₁ + 2C₁₂)). -/
theorem weight_of_c12_in_young_modulus_100 (ca cb ey : ℝ) (hca : 0 < ca) (hcb : 0 < cb) (hne : ey ≠ 0)
    (hne1 : (ca + cb) * (ca - cb) * (ca + 2 * cb) ≠ 0)
    (eey : ey = (ca - cb) * (ca + 2 * cb) / (ca + cb)) :
    cb * deriv (fun cb ↦ (ca - cb) * (ca + 2 * cb) / (ca + cb)) cb / ey = (-2) * cb ^ 2 * (2 * ca + cb) / ((ca + cb) * (ca - cb) * (ca + 2 * cb)) := by
  subst eey
  have hder : HasDerivAt (fun cb ↦ (ca - cb) * (ca + 2 * cb) / (ca + cb)) _ cb :=
    (((hasDerivAt_id' _).const_sub ca).fun_mul (((hasDerivAt_id' _).const_mul 2).const_add ca)).fun_div ((hasDerivAt_id' _).const_add ca) (by positivity)
  rw [hder.deriv]
  field_simp
  ring

/-- For positive C₁₁ and C₁₂ and a nonzero modulus, the weights of C₁₁ and C₁₂ in Young's modulus along [100] add up to 1. -/
theorem weights_in_young_modulus_100_sum_to_one (ca cb ey : ℝ) (hca : 0 < ca) (hcb : 0 < cb) (hne : ey ≠ 0)
    (eey : ey = (ca - cb) * (ca + 2 * cb) / (ca + cb)) :
    ca * deriv (fun ca ↦ (ca - cb) * (ca + 2 * cb) / (ca + cb)) ca / ey + cb * deriv (fun cb ↦ (ca - cb) * (ca + 2 * cb) / (ca + cb)) cb / ey = 1 := by
  subst eey
  have hder1 : HasDerivAt (fun ca ↦ (ca - cb) * (ca + 2 * cb) / (ca + cb)) _ ca :=
    (((hasDerivAt_id' _).sub_const cb).fun_mul ((hasDerivAt_id' _).add_const (2 * cb))).fun_div ((hasDerivAt_id' _).add_const cb) (by positivity)
  have hder2 : HasDerivAt (fun cb ↦ (ca - cb) * (ca + 2 * cb) / (ca + cb)) _ cb :=
    (((hasDerivAt_id' _).const_sub ca).fun_mul (((hasDerivAt_id' _).const_mul 2).const_add ca)).fun_div ((hasDerivAt_id' _).const_add ca) (by positivity)
  rw [hder1.deriv, hder2.deriv]
  grind

end ThermalExpansionAndYoungSModulus
